import Mathlib

/-!
# Hydrogen-pair transfer between Si and Ge dimers from residence times

On a Si(100) surface, an H pair sits on a Si dimer or the adjacent Ge dimer. It transfers as a unit at rate u from Si to Ge and w back, and leaves the two dimers only by desorbing as H₂. All rates are positive constants, and H pairs do not interact.

The desorption rates from Si and Ge are a and b in the theorems on the rate model, x and y in those on derivatives. The mean residence times on the two dimers together, for a start on Si and on Ge, are TSsym and TGsym, or p and q. Dsym is a·b + a·w + b·u. The transfer rates inferred from desorption rates and residence times are fu (Si to Ge) and fw (Ge to Si), and ratio is fw/fu, written without p − q. Each derivative holds the other measured quantities fixed.
-/

open Real

namespace HydrogenPairTransferBetweenSiAnd

/-- The mean residence time for a start on Si minus that for a start on Ge equals the Ge desorption rate minus the Si desorption rate, divided by Dsym. -/
theorem residence_time_difference (a b u w Dsym TGsym TSsym : ℝ) (ha : 0 < a) (hb : 0 < b) (hu : 0 < u) (hw : 0 < w)
    (eDsym : Dsym = a * b + a * w + b * u) (eTGsym : TGsym = (a + u + w) / Dsym)
    (eTSsym : TSsym = (b + u + w) / Dsym) :
    TSsym - TGsym = (b - a) / Dsym := by
  subst eTSsym eTGsym eDsym
  ring

/-- If the two residence times differ, the Si-to-Ge transfer rate u equals (1 − a·TSsym)/(TSsym − TGsym). -/
theorem si_to_ge_rate_from_residence_times (a b u w Dsym TGsym TSsym : ℝ) (ha : 0 < a) (hb : 0 < b) (hu : 0 < u) (hw : 0 < w)
    (hne : TSsym - TGsym ≠ 0) (eDsym : Dsym = a * b + a * w + b * u)
    (eTGsym : TGsym = (a + u + w) / Dsym) (eTSsym : TSsym = (b + u + w) / Dsym) :
    (1 - a * TSsym) / (TSsym - TGsym) = u := by
  subst eTSsym eTGsym eDsym
  grind

/-- If the two residence times differ, the Ge-to-Si transfer rate w equals (b·TGsym − 1)/(TSsym − TGsym). -/
theorem ge_to_si_rate_from_residence_times (a b u w Dsym TGsym TSsym : ℝ) (ha : 0 < a) (hb : 0 < b) (hu : 0 < u) (hw : 0 < w)
    (hne : TSsym - TGsym ≠ 0) (eDsym : Dsym = a * b + a * w + b * u)
    (eTGsym : TGsym = (a + u + w) / Dsym) (eTSsym : TSsym = (b + u + w) / Dsym) :
    (b * TGsym - 1) / (TSsym - TGsym) = w := by
  subst eTSsym eTGsym eDsym
  grind

/-- For unequal residence times, the derivative of the inferred Si-to-Ge transfer rate with respect to the Si desorption rate x is −p/(p − q). -/
theorem deriv_si_to_ge_rate_wrt_si_desorption_rate (p q x : ℝ) (hp : 0 < p) (hq : 0 < q) (hx : 0 < x) (hne : p - q ≠ 0) :
    deriv (fun x ↦ (1 - x * p) / (p - q)) x = (-p) / (p - q) := by
  have hder : HasDerivAt (fun x ↦ (1 - x * p) / (p - q)) _ x :=
    (((hasDerivAt_id' _).mul_const p).const_sub 1).div_const (p - q)
  rw [hder.deriv]
  ring

/-- For unequal residence times, the derivative of the inferred Si-to-Ge transfer rate with respect to the residence time p for a start on Si is −(x + fu)/(p − q). -/
theorem deriv_si_to_ge_rate_wrt_si_start_residence_time (p q x fu : ℝ) (hp : 0 < p) (hq : 0 < q) (hx : 0 < x) (hne : p - q ≠ 0)
    (efu : fu = (1 - x * p) / (p - q)) :
    deriv (fun p ↦ (1 - x * p) / (p - q)) p = (-(x + fu)) / (p - q) := by
  subst efu
  have hder : HasDerivAt (fun p ↦ (1 - x * p) / (p - q)) _ p :=
    (((hasDerivAt_id' _).const_mul x).const_sub 1).fun_div ((hasDerivAt_id' _).sub_const q) hne
  rw [hder.deriv]
  field_simp
  ring

/-- For unequal residence times, the derivative of the inferred Si-to-Ge transfer rate with respect to the residence time q for a start on Ge is fu/(p − q). -/
theorem deriv_si_to_ge_rate_wrt_ge_start_residence_time (p q x fu : ℝ) (hp : 0 < p) (hq : 0 < q) (hx : 0 < x) (hne : p - q ≠ 0)
    (efu : fu = (1 - x * p) / (p - q)) :
    deriv (fun q ↦ (1 - x * p) / (p - q)) q = fu / (p - q) := by
  subst efu
  have hder : HasDerivAt (fun q ↦ (1 - x * p) / (p - q)) _ q :=
    (hasDerivAt_const _ (1 - x * p)).fun_div ((hasDerivAt_id' _).const_sub p) hne
  rw [hder.deriv]
  field_simp
  ring

/-- For unequal residence times, the derivative of the inferred Ge-to-Si transfer rate with respect to the Ge desorption rate y is q/(p − q). -/
theorem deriv_ge_to_si_rate_wrt_ge_desorption_rate (p q y : ℝ) (hp : 0 < p) (hq : 0 < q) (hy : 0 < y) (hne : p - q ≠ 0) :
    deriv (fun y ↦ (y * q - 1) / (p - q)) y = q / (p - q) := by
  have hder : HasDerivAt (fun y ↦ (y * q - 1) / (p - q)) _ y :=
    (((hasDerivAt_id' _).mul_const q).sub_const 1).div_const (p - q)
  rw [hder.deriv]
  ring

/-- For unequal residence times, the derivative of the inferred Ge-to-Si transfer rate with respect to the residence time q for a start on Ge is (y + fw)/(p − q). -/
theorem deriv_ge_to_si_rate_wrt_ge_start_residence_time (p q y fw : ℝ) (hp : 0 < p) (hq : 0 < q) (hy : 0 < y) (hne : p - q ≠ 0)
    (efw : fw = (y * q - 1) / (p - q)) :
    deriv (fun q ↦ (y * q - 1) / (p - q)) q = (y + fw) / (p - q) := by
  subst efw
  have hder : HasDerivAt (fun q ↦ (y * q - 1) / (p - q)) _ q :=
    (((hasDerivAt_id' _).const_mul y).sub_const 1).fun_div ((hasDerivAt_id' _).const_sub p) hne
  rw [hder.deriv]
  field_simp
  ring

/-- For unequal residence times, the derivative of the inferred Ge-to-Si transfer rate with respect to the residence time p for a start on Si is −fw/(p − q). -/
theorem deriv_ge_to_si_rate_wrt_si_start_residence_time (p q y fw : ℝ) (hp : 0 < p) (hq : 0 < q) (hy : 0 < y) (hne : p - q ≠ 0)
    (efw : fw = (y * q - 1) / (p - q)) :
    deriv (fun p ↦ (y * q - 1) / (p - q)) p = (-fw) / (p - q) := by
  subst efw
  have hder : HasDerivAt (fun p ↦ (y * q - 1) / (p - q)) _ p :=
    (hasDerivAt_const _ (y * q - 1)).fun_div ((hasDerivAt_id' _).sub_const q) hne
  rw [hder.deriv]
  field_simp
  ring

/-- The derivative of the transfer-rate ratio with respect to the Ge desorption rate y, divided by the ratio itself, is q/(y·q − 1) when the ratio is defined and nonzero. -/
theorem relative_deriv_rate_ratio_wrt_ge_desorption_rate (p q x y ratio : ℝ) (hp : 0 < p) (hq : 0 < q) (hx : 0 < x) (hy : 0 < y)
    (hne : 1 - x * p ≠ 0) (hne1 : ratio ≠ 0) (hne2 : y * q - 1 ≠ 0)
    (eratio : ratio = (y * q - 1) / (1 - x * p)) :
    deriv (fun y ↦ (y * q - 1) / (1 - x * p)) y / ratio = q / (y * q - 1) := by
  subst eratio
  have hder : HasDerivAt (fun y ↦ (y * q - 1) / (1 - x * p)) _ y :=
    (((hasDerivAt_id' _).mul_const q).sub_const 1).div_const (1 - x * p)
  rw [hder.deriv]
  field_simp

/-- The derivative of the transfer-rate ratio with respect to the residence time q for a start on Ge, divided by the ratio itself, is y/(y·q − 1) when the ratio is defined and nonzero. -/
theorem relative_deriv_rate_ratio_wrt_ge_start_residence_time (p q x y ratio : ℝ) (hp : 0 < p) (hq : 0 < q) (hx : 0 < x) (hy : 0 < y)
    (hne : 1 - x * p ≠ 0) (hne1 : ratio ≠ 0) (hne2 : y * q - 1 ≠ 0)
    (eratio : ratio = (y * q - 1) / (1 - x * p)) :
    deriv (fun q ↦ (y * q - 1) / (1 - x * p)) q / ratio = y / (y * q - 1) := by
  subst eratio
  have hder : HasDerivAt (fun q ↦ (y * q - 1) / (1 - x * p)) _ q :=
    (((hasDerivAt_id' _).const_mul y).sub_const 1).div_const (1 - x * p)
  rw [hder.deriv]
  field_simp

/-- The derivative of the transfer-rate ratio with respect to the Si desorption rate x, divided by the ratio itself, is p/(1 − x·p) when the ratio is defined and nonzero. -/
theorem relative_deriv_rate_ratio_wrt_si_desorption_rate (p q x y ratio : ℝ) (hp : 0 < p) (hq : 0 < q) (hx : 0 < x) (hy : 0 < y)
    (hne : 1 - x * p ≠ 0) (hne1 : ratio ≠ 0) (eratio : ratio = (y * q - 1) / (1 - x * p)) :
    deriv (fun x ↦ (y * q - 1) / (1 - x * p)) x / ratio = p / (1 - x * p) := by
  subst eratio
  have hder : HasDerivAt (fun x ↦ (y * q - 1) / (1 - x * p)) _ x :=
    (hasDerivAt_const _ (y * q - 1)).fun_div (((hasDerivAt_id' _).mul_const p).const_sub 1) hne
  rw [hder.deriv]
  grind

end HydrogenPairTransferBetweenSiAnd
